import Mathlib

/-!
# Slope and pressure of a step spreading under a soft polishing pad

A rigid wafer with a straight step of height h₀ and small slopes is polished in full, frictionless contact with an elastic half-space pad. The position across the edge is x, positive on the high side, and t is the time since a virtual sharp step. Es is the contact modulus E/(1 − ν²), and Kv is Preston's coefficient times the relative speed. Preston's law reads ∂h/∂t = −Kv·q, with h the height above a plane receding at the mean removal rate and q the excess over the mean pressure.

The profile h = (h₀/π) arctan ξ, with ξ = x/(ct) and c = Kv·Es/2, is taken as given. Its slope is proportional to 1/(1 + ξ²) and its excess pressure to ξ/(1 + ξ²). The real numbers u and r specify two points ξ = u ∓ r, and den = (1 + (u − r)²)(1 + (u + r)²).
-/

open Real

namespace SlopeAndPressureOfAStep

/-- The slope shape 1/(1 + ξ²) at ξ = u − r minus its value at ξ = u + r equals 4ur/den. -/
theorem slope_shape_difference_at_two_points (r u den : ℝ) (hne : 1 + (u - r) ^ 2 ≠ 0) (hne1 : 1 + (u + r) ^ 2 ≠ 0) (hne2 : den ≠ 0)
    (eden : den = (1 + (u - r) ^ 2) * (1 + (u + r) ^ 2)) :
    1 / (1 + (u - r) ^ 2) - 1 / (1 + (u + r) ^ 2) = 4 * u * r / den := by
  subst eden
  field_simp
  ring

/-- For positive x, t, Kv and Es, the unit-height profile h = arctan(x/(ct))/π with c = Kv·Es/2 satisfies −(∂h/∂t)/Kv = (Es/(2π))·x/(x² + c²t²). The left side is the excess pressure that Preston's law assigns to this profile. -/
theorem excess_pressure_of_unit_step_from_preston_law (x t Kv Es : ℝ) (hx : 0 < x) (ht : 0 < t) (hKv : 0 < Kv) (hEs : 0 < Es) :
    (-deriv (fun t ↦ arctan (x / (Kv * Es * t / 2)) / π) t) / Kv = Es / (2 * π) * x / (x ^ 2 + (Kv * Es * t / 2) ^ 2) := by
  have hder : HasDerivAt (fun t ↦ arctan (x / (Kv * Es * t / 2)) / π) _ t :=
    ((hasDerivAt_const _ x).fun_div (((hasDerivAt_id' _).const_mul (Kv * Es)).div_const 2) (by positivity)).arctan.div_const π
  rw [hder.deriv]
  field_simp
  ring

/-- The excess-pressure shape ξ/(1 + ξ²) at ξ = u − r minus its value at ξ = u + r equals 2r(u² − r² − 1)/den. -/
theorem pressure_shape_difference_at_two_points (r u den : ℝ) (hne : 1 + (u - r) ^ 2 ≠ 0) (hne1 : 1 + (u + r) ^ 2 ≠ 0) (hne2 : den ≠ 0)
    (eden : den = (1 + (u - r) ^ 2) * (1 + (u + r) ^ 2)) :
    (u - r) / (1 + (u - r) ^ 2) - (u + r) / (1 + (u + r) ^ 2) = 2 * r * (u ^ 2 - r ^ 2 - 1) / den := by
  subst eden
  field_simp
  ring

end SlopeAndPressureOfAStep
